import Mathlib

/-!
# Site gain and mass per aluminium atom in trimethylaluminium–ethylene glycol film growth

A surface is exposed alternately to trimethylaluminium (A, with fa methyl groups) and an alcohol (B, with fb hydroxyl groups); with ethylene glycol, fa = 3 and fb = 2. Each bond consumes one group of each kind and releases one methane molecule. On arrival, bound molecules of A and B form on average pa and pb bonds, independent of coverage and cycle. If a fraction x of the bound glycol reacts at both ends, pb = 1 + x. With full consumption of the available groups, r = (fa − pa)/pb molecules of B bind per aluminium atom, and each cycle multiplies the hydroxyl density by the gain g = (fa − pa)(fb − pb)/(pa·pb). The margin is s = 1 − pa/fa − pb/fb. The molecular masses of A, B and methane are wa, wb and wl. All variables in the theorems are positive.
-/

open Real

namespace SiteGainAndMassPerAluminium

/-- The gain minus one equals the margin s multiplied by the positive factor fa·fb/(pa·pb). -/
theorem gain_minus_one_eq_positive_factor_mul_margin (fa fb pa pb : ℝ) (hfa : 0 < fa) (hfb : 0 < fb) (hpa : 0 < pa) (hpb : 0 < pb) :
    (fa - pa) * (fb - pb) / (pa * pb) - 1 = fa * fb * (1 - pa / fa - pb / fb) / (pa * pb) := by
  field_simp
  ring

/-- For trimethylaluminium and ethylene glycol, with a fraction x of the glycol bound at both ends, the margin is 1/2 − pa/3 − x/2. -/
theorem margin_for_trimethylaluminium_and_glycol (pa x : ℝ) (hpa : 0 < pa) (hx : 0 < x) :
    1 - pa / 3 - (1 + x) / 2 = 1 / 2 - pa / 3 - x / 2 := by
  ring

/-- The number pa·(g − 1) of hydroxyl groups that a cycle returns in excess of those it consumes, per aluminium atom, equals fb·r − fa. -/
theorem excess_hydroxyls_per_aluminium_from_composition (fa fb pa pb : ℝ) (hfa : 0 < fa) (hfb : 0 < fb) (hpa : 0 < pa) (hpb : 0 < pb) :
    pa * ((fa - pa) * (fb - pb) / (pa * pb) - 1) = fb * (fa - pa) / pb - fa := by
  field_simp
  ring

/-- The mass added per aluminium atom in a complete cycle, summed over both pulses with the methane released in each subtracted, equals wa − fa·wl + r·wb. -/
theorem mass_per_aluminium_eq_precursors_minus_methane (fa pa pb wa wb wl : ℝ) (hfa : 0 < fa) (hpa : 0 < pa) (hpb : 0 < pb) (hwa : 0 < wa)
    (hwb : 0 < wb) (hwl : 0 < wl) :
    wa - pa * wl + (fa - pa) / pb * (wb - pb * wl) = wa - fa * wl + (fa - pa) / pb * wb := by
  field_simp
  ring

/-- At fixed pa, the derivative of the mass added per aluminium atom in a complete cycle with respect to pb, the mean number of bonds per alcohol molecule, is −r·wb/pb. -/
theorem deriv_mass_per_aluminium_wrt_alcohol_bonds (fa pa pb wa wb wl : ℝ) (hfa : 0 < fa) (hpa : 0 < pa) (hpb : 0 < pb) (hwa : 0 < wa)
    (hwb : 0 < wb) (hwl : 0 < wl) :
    deriv (fun pb ↦ wa - pa * wl + (fa - pa) / pb * (wb - pb * wl)) pb = (-((fa - pa) / pb)) * wb / pb := by
  have hder : HasDerivAt (fun pb ↦ wa - pa * wl + (fa - pa) / pb * (wb - pb * wl)) _ pb :=
    (((hasDerivAt_const _ (fa - pa)).fun_div (hasDerivAt_id' _) (by positivity)).fun_mul (((hasDerivAt_id' _).mul_const wl).const_sub wb)).const_add (wa - pa * wl)
  rw [hder.deriv]
  field_simp
  ring

/-- At fixed pb, the derivative of the mass added per aluminium atom in a complete cycle with respect to pa, the mean number of bonds trimethylaluminium forms on arrival, is −wb/pb. -/
theorem deriv_mass_per_aluminium_wrt_trimethylaluminium_bonds (fa pa pb wa wb wl : ℝ) (hfa : 0 < fa) (hpa : 0 < pa) (hpb : 0 < pb) (hwa : 0 < wa)
    (hwb : 0 < wb) (hwl : 0 < wl) :
    deriv (fun pa ↦ wa - pa * wl + (fa - pa) / pb * (wb - pb * wl)) pa = (-wb) / pb := by
  have hder : HasDerivAt (fun pa ↦ wa - pa * wl + (fa - pa) / pb * (wb - pb * wl)) _ pa :=
    (((hasDerivAt_id' _).mul_const wl).const_sub wa).fun_add ((((hasDerivAt_id' _).const_sub fa).div_const pb).mul_const (wb - pb * wl))
  rw [hder.deriv]
  field_simp
  ring

end SiteGainAndMassPerAluminium
